import Mathlib

/-!
# Partial waves of the two-electron cusp and their second-order energy increments

Consider two electrons in a singlet S state, in atomic units, at radii r₁, r₂, with angle γ between their position vectors and separation r₁₂. Put r = max(r₁, r₂) and t = min(r₁, r₂)/r. The partial-wave index l is treated as a positive real number in the theorems. The coefficient of the Legendre polynomial Pₗ(cos γ) in r₁₂ is r·gₗ(t).

High partial waves are assumed to be generated by the Coulomb singularity, with the coalescence amplitude a(r), the pair function at coinciding positions, treated as constant under the kinetic energy. They are then waves of a·r₁₂/2. With a taken from the reference function, wave l contributes to the second-order energy, at leading order, εₗ = [16π²I/(2l+1)] ∫₀¹ tˡ⁺² gₗ(t) dt, where I = ∫₀^∞ a(r)² r⁵ dr. Write uₗ = 1/[(2l−1)(2l+1)(2l+3)].
-/

open Real

namespace PartialWavesOfTheTwoElectron

/-- For t > 0, l > 0 and 2l − 1 ≠ 0, the terms that the multipole expansion gives for gₗ(t)/tˡ combine to t²/(2l+3) − 1/(2l−1). -/
theorem r12_partial_wave_coefficient_simplifies (t l : ℝ) (ht : 0 < t) (hl : 0 < l) (hne : 2 * l - 1 ≠ 0) :
    1 + t ^ 2 - 2 * l / (2 * l - 1) - (2 * l + 2) / (2 * l + 3) * t ^ 2 = t ^ 2 / (2 * l + 3) - 1 / (2 * l - 1) := by
  field_simp
  ring

/-- For l > 0 and nonzero denominators, the two terms 1/[(2l+3)(2l+5)] and −1/[(2l−1)(2l+3)], which come from the integral over t in the energy increment εₗ, add up to −6/[(2l−1)(2l+3)(2l+5)]. -/
theorem increment_radial_integral_terms_combine (l : ℝ) (hl : 0 < l) (hne : (2 * l - 1) * (2 * l + 3) ≠ 0)
    (hne1 : (2 * l - 1) * (2 * l + 3) * (2 * l + 5) ≠ 0) :
    1 / ((2 * l + 3) * (2 * l + 5)) - 1 / ((2 * l - 1) * (2 * l + 3)) = (-6) / ((2 * l - 1) * (2 * l + 3) * (2 * l + 5)) := by
  grind

/-- For l > 0 and nonzero denominators, the factor 96/[(2l−1)(2l+1)(2l+3)(2l+5)], which multiplies −π²I in the energy increment εₗ, equals 16(uₗ − uₗ₊₁). -/
theorem energy_increment_factor_is_telescoping_difference (l : ℝ) (hl : 0 < l) (hne : (2 * l - 1) * (2 * l + 1) * (2 * l + 3) ≠ 0)
    (hne1 : (2 * l - 1) * (2 * l + 1) * (2 * l + 3) * (2 * l + 5) ≠ 0) :
    16 * (1 / ((2 * l - 1) * (2 * l + 1) * (2 * l + 3)) - 1 / ((2 * l + 1) * (2 * l + 3) * (2 * l + 5))) = 96 / ((2 * l - 1) * (2 * l + 1) * (2 * l + 3) * (2 * l + 5)) := by
  grind

end PartialWavesOfTheTwoElectron
